import Mathlib

/-!
# Field relaxation in two leaky dielectric layers after a voltage step

Two homogeneous leaky dielectric layers lie in series between parallel electrodes, with layer 1 beside the positive one. Initially there is no voltage and no free charge. At time zero the voltage across the layers steps to U and then stays constant. Layers 1 and 2 have absolute permittivities e1 and e2, conductivities s1 and s2, and thicknesses d1 and d2, all constant. At time t after the step, F1 and F2 are the electric fields in the layers, counted positive from layer 1 towards layer 2. Qt is the free charge per unit area at the interface, and J is the total current density, conduction plus displacement. The abbreviations are P = e1·d2 + e2·d1, S = s1·d2 + s2·d1 and K = s1·e2 − s2·e1. The time constant of the relaxation is tau = P/S.
-/

open Real

namespace FieldRelaxationInTwoLeakyDielectric

/-- At any time after the step, the voltage drops across the two layers, each the field times the thickness, add up to the applied voltage. -/
theorem voltage_drops_sum_to_applied_voltage (e1 e2 s1 s2 d1 d2 U t P S tau F1 F2 : ℝ) (he1 : 0 < e1) (he2 : 0 < e2) (hs1 : 0 < s1)
    (hs2 : 0 < s2) (hd1 : 0 < d1) (hd2 : 0 < d2) (hU : 0 < U) (ht : 0 < t)
    (eP : P = e1 * d2 + e2 * d1) (eS : S = s1 * d2 + s2 * d1) (etau : tau = P / S)
    (eF1 : F1 = s2 * U / S + (e2 * U / P - s2 * U / S) * exp ((-t) / tau))
    (eF2 : F2 = s1 * U / S + (e1 * U / P - s1 * U / S) * exp ((-t) / tau)) :
    d1 * F1 + d2 * F2 = U := by
  subst eF2 eF1 etau eS eP
  field_simp
  ring

/-- At any time after the step, the displacement in layer 2 minus that in layer 1 equals the free charge per unit area at the interface. -/
theorem displacement_jump_eq_interface_charge (e1 e2 s1 s2 d1 d2 U t P S tau F1 F2 K Qt : ℝ) (he1 : 0 < e1) (he2 : 0 < e2)
    (hs1 : 0 < s1) (hs2 : 0 < s2) (hd1 : 0 < d1) (hd2 : 0 < d2) (hU : 0 < U) (ht : 0 < t)
    (eP : P = e1 * d2 + e2 * d1) (eS : S = s1 * d2 + s2 * d1) (etau : tau = P / S)
    (eF1 : F1 = s2 * U / S + (e2 * U / P - s2 * U / S) * exp ((-t) / tau))
    (eF2 : F2 = s1 * U / S + (e1 * U / P - s1 * U / S) * exp ((-t) / tau))
    (eK : K = s1 * e2 - s2 * e1) (eQt : Qt = K * U / S * (1 - exp ((-t) / tau))) :
    e2 * F2 - e1 * F1 = Qt := by
  subst eQt eK eF2 eF1 etau eS eP
  ring

/-- The time derivative of the interface charge per unit area equals the conduction current density in layer 1 minus that in layer 2. -/
theorem interface_charge_rate_eq_conduction_current_difference (e1 e2 s1 s2 d1 d2 U t P S tau F1 F2 : ℝ) (he1 : 0 < e1) (he2 : 0 < e2) (hs1 : 0 < s1)
    (hs2 : 0 < s2) (hd1 : 0 < d1) (hd2 : 0 < d2) (hU : 0 < U) (ht : 0 < t)
    (eP : P = e1 * d2 + e2 * d1) (eS : S = s1 * d2 + s2 * d1) (etau : tau = P / S)
    (eF1 : F1 = s2 * U / S + (e2 * U / P - s2 * U / S) * exp ((-t) / tau))
    (eF2 : F2 = s1 * U / S + (e1 * U / P - s1 * U / S) * exp ((-t) / tau)) :
    deriv (fun t ↦ (s1 * e2 - s2 * e1) * U / (s1 * d2 + s2 * d1) * (1 - exp ((-t) / ((e1 * d2 + e2 * d1) / (s1 * d2 + s2 * d1))))) t = s1 * F1 - s2 * F2 := by
  subst eF2 eF1 etau eS eP
  have hder : HasDerivAt (fun t ↦ (s1 * e2 - s2 * e1) * U / (s1 * d2 + s2 * d1) * (1 - exp ((-t) / ((e1 * d2 + e2 * d1) / (s1 * d2 + s2 * d1))))) _ t :=
    (((hasDerivAt_id' _).fun_neg.div_const ((e1 * d2 + e2 * d1) / (s1 * d2 + s2 * d1))).exp.const_sub 1).const_mul ((s1 * e2 - s2 * e1) * U / (s1 * d2 + s2 * d1))
  rw [hder.deriv]
  field_simp
  ring

/-- In layer 1, the conduction current density and the displacement current density add up to J, a constant plus an exponentially decaying term proportional to K². -/
theorem total_current_density_from_layer_one (e1 e2 s1 s2 d1 d2 U t P S tau F1 K J : ℝ) (he1 : 0 < e1) (he2 : 0 < e2) (hs1 : 0 < s1)
    (hs2 : 0 < s2) (hd1 : 0 < d1) (hd2 : 0 < d2) (hU : 0 < U) (ht : 0 < t)
    (eP : P = e1 * d2 + e2 * d1) (eS : S = s1 * d2 + s2 * d1) (etau : tau = P / S)
    (eF1 : F1 = s2 * U / S + (e2 * U / P - s2 * U / S) * exp ((-t) / tau))
    (eK : K = s1 * e2 - s2 * e1)
    (eJ : J = s1 * s2 * U / S + d1 * d2 * K ^ 2 * U / (P ^ 2 * S) * exp ((-t) / tau)) :
    s1 * F1 + e1 * deriv (fun t ↦ s2 * U / (s1 * d2 + s2 * d1) + (e2 * U / (e1 * d2 + e2 * d1) - s2 * U / (s1 * d2 + s2 * d1)) * exp ((-t) / ((e1 * d2 + e2 * d1) / (s1 * d2 + s2 * d1)))) t = J := by
  subst eJ eK eF1 etau eS eP
  have hder : HasDerivAt (fun t ↦ s2 * U / (s1 * d2 + s2 * d1) + (e2 * U / (e1 * d2 + e2 * d1) - s2 * U / (s1 * d2 + s2 * d1)) * exp ((-t) / ((e1 * d2 + e2 * d1) / (s1 * d2 + s2 * d1)))) _ t :=
    (((hasDerivAt_id' _).fun_neg.div_const ((e1 * d2 + e2 * d1) / (s1 * d2 + s2 * d1))).exp.const_mul (e2 * U / (e1 * d2 + e2 * d1) - s2 * U / (s1 * d2 + s2 * d1))).const_add (s2 * U / (s1 * d2 + s2 * d1))
  rw [hder.deriv]
  field_simp
  ring

/-- In layer 2, the conduction current density and the displacement current density add up to the same expression J as in layer 1. -/
theorem total_current_density_from_layer_two (e1 e2 s1 s2 d1 d2 U t P S tau F2 K J : ℝ) (he1 : 0 < e1) (he2 : 0 < e2) (hs1 : 0 < s1)
    (hs2 : 0 < s2) (hd1 : 0 < d1) (hd2 : 0 < d2) (hU : 0 < U) (ht : 0 < t)
    (eP : P = e1 * d2 + e2 * d1) (eS : S = s1 * d2 + s2 * d1) (etau : tau = P / S)
    (eF2 : F2 = s1 * U / S + (e1 * U / P - s1 * U / S) * exp ((-t) / tau))
    (eK : K = s1 * e2 - s2 * e1)
    (eJ : J = s1 * s2 * U / S + d1 * d2 * K ^ 2 * U / (P ^ 2 * S) * exp ((-t) / tau)) :
    s2 * F2 + e2 * deriv (fun t ↦ s1 * U / (s1 * d2 + s2 * d1) + (e1 * U / (e1 * d2 + e2 * d1) - s1 * U / (s1 * d2 + s2 * d1)) * exp ((-t) / ((e1 * d2 + e2 * d1) / (s1 * d2 + s2 * d1)))) t = J := by
  subst eJ eK eF2 etau eS eP
  have hder : HasDerivAt (fun t ↦ s1 * U / (s1 * d2 + s2 * d1) + (e1 * U / (e1 * d2 + e2 * d1) - s1 * U / (s1 * d2 + s2 * d1)) * exp ((-t) / ((e1 * d2 + e2 * d1) / (s1 * d2 + s2 * d1)))) _ t :=
    (((hasDerivAt_id' _).fun_neg.div_const ((e1 * d2 + e2 * d1) / (s1 * d2 + s2 * d1))).exp.const_mul (e1 * U / (e1 * d2 + e2 * d1) - s1 * U / (s1 * d2 + s2 * d1))).const_add (s1 * U / (s1 * d2 + s2 * d1))
  rw [hder.deriv]
  field_simp
  ring

/-- The sum of the two layers' capacitances per unit area, divided by the sum of their conductances per unit area, equals the time constant tau. -/
theorem capacitance_sum_div_conductance_sum_eq_time_constant (e1 e2 s1 s2 d1 d2 P S tau : ℝ) (he1 : 0 < e1) (he2 : 0 < e2) (hs1 : 0 < s1)
    (hs2 : 0 < s2) (hd1 : 0 < d1) (hd2 : 0 < d2) (eP : P = e1 * d2 + e2 * d1)
    (eS : S = s1 * d2 + s2 * d1) (etau : tau = P / S) :
    (e1 / d1 + e2 / d2) / (s1 / d1 + s2 / d2) = tau := by
  subst etau eS eP
  field_simp

end FieldRelaxationInTwoLeakyDielectric
